import Mathlib

/-!
# Gate Fermi-level pinning by oxygen vacancies and the fitted plateau density

Oxygen moves from ZrO₂ into a p+ poly-Si gate. Each transferred atom leaves a doubly positive vacancy and two electrons in the gate, forming two charge sheets dd apart in permittivity ep; q is the elementary charge. Electron energies have a zero low enough to make the levels positive: e0 is the gate Fermi level before transfer, ev the vacancy's mean level per electron. The free energy of forming a neutral vacancy is g; shift is an energy change.

Flat-band voltage falls linearly with transferred oxygen density, from v0 to the plateau vp. The least-squares fit with v0 held fixed gives slope, the voltage drop per density. Over the data points, a1 sums the densities and a2 their squares; n1 and v1 are one point's density and voltage, and r sums density times voltage over the others. The plateau density is npl.
-/

open Real

namespace GateFermiLevelPinningByOxygen

/-- At a vacancy density of ep · (ev − g/2 − e0) / (2 · q² · dd), the gate Fermi level including the dipole shift equals ev − g/2. -/
theorem gate_level_at_balancing_vacancy_density (g ev e0 dd ep q : ℝ) (hg : 0 < g) (hev : 0 < ev) (he0 : 0 < e0) (hdd : 0 < dd)
    (hep : 0 < ep) (hq : 0 < q) :
    e0 + 2 * q ^ 2 * (ep * (ev - g / 2 - e0) / (2 * q ^ 2 * dd)) * dd / ep = ev - g / 2 := by
  field_simp
  ring

/-- Raising the vacancy level by shift and the neutral-vacancy free energy by twice shift leaves the pinning level ev − g/2 unchanged. -/
theorem pinning_level_unchanged_by_joint_shift (g ev shift : ℝ) (hg : 0 < g) (hev : 0 < ev) (hshift : 0 < shift) :
    ev + shift - (g + 2 * shift) / 2 = ev - g / 2 := by
  ring

/-- The derivative of the plateau density with respect to the starting voltage v0, which also enters the fitted slope, is (1 − (a1/a2) · npl) / slope. -/
theorem deriv_plateau_density_wrt_starting_voltage (v0 vp a1 a2 r n1 v1 slope npl : ℝ) (hv0 : 0 < v0) (hvp : 0 < vp) (ha1 : 0 < a1)
    (ha2 : 0 < a2) (hr : 0 < r) (hn1 : 0 < n1) (hv1 : 0 < v1) (hne : slope ≠ 0)
    (hne1 : (a1 * v0 - n1 * v1 - r) / a2 ≠ 0) (eslope : slope = (a1 * v0 - n1 * v1 - r) / a2)
    (enpl : npl = (v0 - vp) / slope) :
    deriv (fun v0 ↦ (v0 - vp) / ((a1 * v0 - n1 * v1 - r) / a2)) v0 = (1 - a1 / a2 * npl) / slope := by
  subst enpl eslope
  have hder : HasDerivAt (fun v0 ↦ (v0 - vp) / ((a1 * v0 - n1 * v1 - r) / a2)) _ v0 :=
    ((hasDerivAt_id' _).sub_const vp).fun_div (((((hasDerivAt_id' _).const_mul a1).sub_const (n1 * v1)).sub_const r).div_const a2) hne1
  rw [hder.deriv]
  grind

/-- The derivative of the plateau density with respect to the voltage v1 of one fitted data point is npl · n1 / (a2 · slope). -/
theorem deriv_plateau_density_wrt_measured_voltage (v0 vp a1 a2 r n1 v1 slope npl : ℝ) (hv0 : 0 < v0) (hvp : 0 < vp) (ha1 : 0 < a1)
    (ha2 : 0 < a2) (hr : 0 < r) (hn1 : 0 < n1) (hv1 : 0 < v1) (hne : slope ≠ 0)
    (hne1 : (a1 * v0 - n1 * v1 - r) / a2 ≠ 0) (hne2 : a2 * slope ≠ 0)
    (eslope : slope = (a1 * v0 - n1 * v1 - r) / a2) (enpl : npl = (v0 - vp) / slope) :
    deriv (fun v1 ↦ (v0 - vp) / ((a1 * v0 - n1 * v1 - r) / a2)) v1 = npl * n1 / (a2 * slope) := by
  subst enpl eslope
  have hder : HasDerivAt (fun v1 ↦ (v0 - vp) / ((a1 * v0 - n1 * v1 - r) / a2)) _ v1 :=
    (hasDerivAt_const _ (v0 - vp)).fun_div (((((hasDerivAt_id' _).const_mul n1).const_sub (a1 * v0)).sub_const r).div_const a2) hne1
  rw [hder.deriv]
  field_simp
  ring

end GateFermiLevelPinningByOxygen
